import Mathlib

/-!
# Fluorine flux to a substrate under an ion-bombarded fluorocarbon film, and its dependence on film thickness

Ions free fluorine atoms in a fluorocarbon film of thickness d at the rate g·exp(−z/ell) per volume, where z is the depth from the plasma side. The surface rate g and decay length ell are independent of d. The atoms diffuse with constant coefficient Dc, without recapture, and both faces absorb them perfectly. Their steady density is c(z) = (g·ell²/Dc)·(1 − exp(−z/ell) − pp·z/ell), where pp = (1−exp(−d/ell))·ell/d. Jsym is the flux into the substrate at z = d. With the reduced thickness u = d/ell, f = (1−(1+u)·exp(−u))/u is the reduced flux Jsym/(g·ell), and Su abbreviates (exp(u)−1−u)/u².

In the last theorem the substrate instead removes atoms with a finite velocity k, taking up the flux k·c(d), and b is the dimensionless ratio Dc/(k·ell).
-/

open Real

namespace FluorineFluxToASubstrateUnder

/-- The density profile of free fluorine is zero at the plasma face, z = 0. -/
theorem density_vanishes_at_plasma_face (d ell g Dc : ℝ) (hd : 0 < d) (hell : 0 < ell) (hg : 0 < g) (hDc : 0 < Dc) :
    g * ell ^ 2 / Dc * (1 - exp ((-0) / ell) - (1 - exp ((-d) / ell)) * ell / d * 0 / ell) = 0 := by
  norm_num

/-- The density profile of free fluorine is zero at the substrate, z = d. -/
theorem density_vanishes_at_substrate (d ell g Dc : ℝ) (hd : 0 < d) (hell : 0 < ell) (hg : 0 < g) (hDc : 0 < Dc) :
    g * ell ^ 2 / Dc * (1 - exp ((-d) / ell) - (1 - exp ((-d) / ell)) * ell / d * d / ell) = 0 := by
  field_simp
  ring

/-- At a depth z > 0, the diffusive flux −Dc·c′(z) toward the substrate equals g·ell·(pp − exp(−z/ell)). -/
theorem diffusive_flux_at_depth (z d ell g Dc pp : ℝ) (hz : 0 < z) (hd : 0 < d) (hell : 0 < ell) (hg : 0 < g)
    (hDc : 0 < Dc) (epp : pp = (1 - exp ((-d) / ell)) * ell / d) :
    (-Dc) * deriv (fun z ↦ g * ell ^ 2 / Dc * (1 - exp ((-z) / ell) - (1 - exp ((-d) / ell)) * ell / d * z / ell)) z = g * ell * (pp - exp ((-z) / ell)) := by
  subst epp
  have hder : HasDerivAt (fun z ↦ g * ell ^ 2 / Dc * (1 - exp ((-z) / ell) - (1 - exp ((-d) / ell)) * ell / d * z / ell)) _ z :=
    ((((hasDerivAt_id' _).fun_neg.div_const ell).exp.const_sub 1).fun_sub (((hasDerivAt_id' _).const_mul ((1 - exp ((-d) / ell)) * ell / d)).div_const ell)).const_mul (g * ell ^ 2 / Dc)
  rw [hder.deriv]
  field_simp
  ring

/-- The diffusive flux −Dc·c′(z) at z = d equals Jsym = (g·ell²/d)·(1 − (1 + d/ell)·exp(−d/ell)). -/
theorem diffusive_flux_into_substrate (d ell g Dc Jsym : ℝ) (hd : 0 < d) (hell : 0 < ell) (hg : 0 < g) (hDc : 0 < Dc)
    (eJsym : Jsym = g * ell ^ 2 / d * (1 - (1 + d / ell) * exp ((-d) / ell))) :
    (-Dc) * deriv (fun z ↦ g * ell ^ 2 / Dc * (1 - exp ((-z) / ell) - (1 - exp ((-d) / ell)) * ell / d * z / ell)) d = Jsym := by
  subst eJsym
  have hder : HasDerivAt (fun z ↦ g * ell ^ 2 / Dc * (1 - exp ((-z) / ell) - (1 - exp ((-d) / ell)) * ell / d * z / ell)) _ d :=
    ((((hasDerivAt_id' _).fun_neg.div_const ell).exp.const_sub 1).fun_sub (((hasDerivAt_id' _).const_mul ((1 - exp ((-d) / ell)) * ell / d)).div_const ell)).const_mul (g * ell ^ 2 / Dc)
  rw [hder.deriv]
  field_simp
  ring

/-- The flux Jsym into the substrate and the flux g·ell·(1 − pp) back to the plasma add up to g·ell·(1 − exp(−d/ell)), the number of atoms freed per unit area and time. -/
theorem outgoing_fluxes_sum_to_total_release (d ell g Jsym pp : ℝ) (hd : 0 < d) (hell : 0 < ell) (hg : 0 < g)
    (eJsym : Jsym = g * ell ^ 2 / d * (1 - (1 + d / ell) * exp ((-d) / ell)))
    (epp : pp = (1 - exp ((-d) / ell)) * ell / d) :
    Jsym + g * ell * (1 - pp) = g * ell * (1 - exp ((-d) / ell)) := by
  subst epp eJsym
  field_simp
  ring

/-- The share of the freed fluorine that reaches the substrate, f/(1 − exp(−u)), equals 1/u − 1/(exp(u) − 1). -/
theorem share_delivered_to_substrate (u f : ℝ) (hu : 0 < u) (hne : 1 - exp (-u) ≠ 0) (hne1 : exp u - 1 ≠ 0)
    (ef : f = (1 - (1 + u) * exp (-u)) / u) :
    f / (1 - exp (-u)) = 1 / u - 1 / (exp u - 1) := by
  subst ef
  simp only [Real.exp_add, Real.exp_sub, Real.exp_neg]
  field_simp
  ring

/-- The derivative of the substrate flux with respect to the thickness d equals the release rate per volume at the substrate, g·exp(−d/ell), minus Jsym/d. -/
theorem substrate_flux_thickness_derivative_eq_gain_minus_loss (d ell g Jsym : ℝ) (hd : 0 < d) (hell : 0 < ell) (hg : 0 < g)
    (eJsym : Jsym = g * ell ^ 2 / d * (1 - (1 + d / ell) * exp ((-d) / ell))) :
    deriv (fun d ↦ g * ell ^ 2 / d * (1 - (1 + d / ell) * exp ((-d) / ell))) d = g * exp ((-d) / ell) - Jsym / d := by
  subst eJsym
  have hder : HasDerivAt (fun d ↦ g * ell ^ 2 / d * (1 - (1 + d / ell) * exp ((-d) / ell))) _ d :=
    ((hasDerivAt_const _ (g * ell ^ 2)).fun_div (hasDerivAt_id' _) (by positivity)).fun_mul (((((hasDerivAt_id' _).div_const ell).const_add 1).fun_mul ((hasDerivAt_id' _).fun_neg.div_const ell).exp).const_sub 1)
  rw [hder.deriv]
  field_simp
  ring

/-- The derivative of the reduced flux f with respect to the reduced thickness u equals exp(−u)·(1 − Su). -/
theorem reduced_flux_derivative (u Su : ℝ) (hu : 0 < u) (eSu : Su = (exp u - 1 - u) / u ^ 2) :
    deriv (fun u ↦ (1 - (1 + u) * exp (-u)) / u) u = exp (-u) * (1 - Su) := by
  subst eSu
  have hder : HasDerivAt (fun u ↦ (1 - (1 + u) * exp (-u)) / u) _ u :=
    ((((hasDerivAt_id' _).const_add 1).fun_mul (hasDerivAt_id' _).fun_neg.exp).const_sub 1).fun_div (hasDerivAt_id' _) (by positivity)
  rw [hder.deriv]
  simp only [Real.exp_add, Real.exp_sub, Real.exp_neg]
  field_simp
  ring

/-- The derivative of Su = (exp(u) − 1 − u)/u² with respect to u equals (exp(u) − 1)/u² − 2·Su/u. -/
theorem auxiliary_function_derivative (u Su : ℝ) (hu : 0 < u) (eSu : Su = (exp u - 1 - u) / u ^ 2) :
    deriv (fun u ↦ (exp u - 1 - u) / u ^ 2) u = (exp u - 1) / u ^ 2 - 2 * Su / u := by
  subst eSu
  have hder : HasDerivAt (fun u ↦ (exp u - 1 - u) / u ^ 2) _ u :=
    (((hasDerivAt_id' _).exp.sub_const 1).fun_sub (hasDerivAt_id' _)).fun_div ((hasDerivAt_id' _).fun_pow 2) (by positivity)
  rw [hder.deriv]
  field_simp
  ring

/-- For a substrate with finite removal velocity, the reduced flux (1 − (1 + u)·exp(−u))/(u + b) has the derivative u·exp(−u)·(b − u·(Su − 1))/(u + b)² with respect to u at fixed b. -/
theorem reduced_flux_derivative_with_finite_substrate_removal (u b Su : ℝ) (hu : 0 < u) (hb : 0 < b) (eSu : Su = (exp u - 1 - u) / u ^ 2) :
    deriv (fun u ↦ (1 - (1 + u) * exp (-u)) / (u + b)) u = u * exp (-u) * (b - u * (Su - 1)) / (u + b) ^ 2 := by
  subst eSu
  have hder : HasDerivAt (fun u ↦ (1 - (1 + u) * exp (-u)) / (u + b)) _ u :=
    ((((hasDerivAt_id' _).const_add 1).fun_mul (hasDerivAt_id' _).fun_neg.exp).const_sub 1).fun_div ((hasDerivAt_id' _).add_const b) (by positivity)
  rw [hder.deriv]
  simp only [Real.exp_add, Real.exp_sub, Real.exp_neg]
  field_simp
  ring

end FluorineFluxToASubstrateUnder
